import Mathlib

/-!
# Resonance fields of a spin triplet with zero-field splitting

A spin S = 1 with isotropic g factor, in a static field B along the unit vector n, has the Hamiltonian H = B n·S + D(Sz² − 2/3) + E(Sx² − Sy²). Energies are divided by gμB, making them fields. The physical premises are 0 < 3E < D and hν/gμB > 2D; the theorems are algebraic steps toward the resonance fields.

Here ds is D, es is E, and b0 is the microwave quantum hν/gμB. The zero-field levels are Xs = D/3 − E, Ys = D/3 + E and Zs = −2D/3, and Dls = D²/3 + E². W is the energy variable of the characteristic cubic, and w is the third level when the other two differ by b0. Canonical fields are resonance fields between adjacent levels with n along a principal axis.
-/

open Real

namespace ResonanceFieldsOfASpinTriplet

/-- Half the sum of the squares of the three zero-field levels equals Dls = D²/3 + E². -/
theorem half_sum_of_squared_zero_field_levels (ds es Dls Xs Ys Zs : ℝ) (hds : 0 < ds) (hes : 0 < es) (eDls : Dls = ds ^ 2 / 3 + es ^ 2)
    (eXs : Xs = ds / 3 - es) (eYs : Ys = ds / 3 + es) (eZs : Zs = (-2) * ds / 3) :
    (Xs ^ 2 + Ys ^ 2 + Zs ^ 2) / 2 = Dls := by
  subst eZs eYs eXs eDls
  ring

/-- The expression (b0 − 3Xs/2)² − (D + E)²/4 for the square of the lower canonical field along x factors as (b0 − (D − E))(b0 + 2E). -/
theorem lower_canonical_field_x_squared_factors (ds es b0 Xs : ℝ) (hds : 0 < ds) (hes : 0 < es) (hb0 : 0 < b0) (eXs : Xs = ds / 3 - es) :
    (b0 - 3 * Xs / 2) ^ 2 - (ds + es) ^ 2 / 4 = (b0 - (ds - es)) * (b0 + 2 * es) := by
  subst eXs
  ring

/-- The expression (b0 + 3Xs/2)² − (D + E)²/4 for the square of the upper canonical field along x factors as (b0 + (D − E))(b0 − 2E). -/
theorem upper_canonical_field_x_squared_factors (ds es b0 Xs : ℝ) (hds : 0 < ds) (hes : 0 < es) (hb0 : 0 < b0) (eXs : Xs = ds / 3 - es) :
    (b0 + 3 * Xs / 2) ^ 2 - (ds + es) ^ 2 / 4 = (b0 + (ds - es)) * (b0 - 2 * es) := by
  subst eXs
  ring

/-- The expression (b0 − 3Ys/2)² − (D − E)²/4 for the square of the lower canonical field along y factors as (b0 − (D + E))(b0 − 2E). -/
theorem lower_canonical_field_y_squared_factors (ds es b0 Ys : ℝ) (hds : 0 < ds) (hes : 0 < es) (hb0 : 0 < b0) (eYs : Ys = ds / 3 + es) :
    (b0 - 3 * Ys / 2) ^ 2 - (ds - es) ^ 2 / 4 = (b0 - (ds + es)) * (b0 - 2 * es) := by
  subst eYs
  ring

/-- The expression (b0 + 3Ys/2)² − (D − E)²/4 for the square of the upper canonical field along y factors as (b0 + (D + E))(b0 + 2E). -/
theorem upper_canonical_field_y_squared_factors (ds es b0 Ys : ℝ) (hds : 0 < ds) (hes : 0 < es) (hb0 : 0 < b0) (eYs : Ys = ds / 3 + es) :
    (b0 + 3 * Ys / 2) ^ 2 - (ds - es) ^ 2 / 4 = (b0 + (ds + es)) * (b0 + 2 * es) := by
  subst eYs
  ring

/-- The monic cubic in W whose roots are the third level w and the resonant pair −w/2 ± b0/2 expands to W³ − (b0²/4 + 3w²/4)W + w(b0² − w²)/4. -/
theorem cubic_with_resonant_pair_expansion (b0 W w : ℝ) (hb0 : 0 < b0) :
    (W - w) * ((W + w / 2) ^ 2 - b0 ^ 2 / 4) = W ^ 3 - (b0 ^ 2 / 4 + 3 * w ^ 2 / 4) * W + w * (b0 ^ 2 - w ^ 2) / 4 := by
  ring

/-- The expression b0²/4 − Dls for the squared field at the low-field edge of the half-field line, minus the product of the zero-field levels Xs and Ys, equals b0²/4 − 4D²/9. -/
theorem edge_field_squared_minus_product_of_x_y_levels (ds es b0 Dls Xs Ys : ℝ) (hds : 0 < ds) (hes : 0 < es) (hb0 : 0 < b0)
    (eDls : Dls = ds ^ 2 / 3 + es ^ 2) (eXs : Xs = ds / 3 - es) (eYs : Ys = ds / 3 + es) :
    b0 ^ 2 / 4 - Dls - Xs * Ys = b0 ^ 2 / 4 - 4 * ds ^ 2 / 9 := by
  subst eYs eXs eDls
  ring

/-- The square of the zero-field splitting D + E between the levels Ys and Zs equals 4 Dls − 3 Xs². -/
theorem squared_y_z_splitting_from_x_level (ds es Dls Xs : ℝ) (hds : 0 < ds) (hes : 0 < es) (eDls : Dls = ds ^ 2 / 3 + es ^ 2)
    (eXs : Xs = ds / 3 - es) :
    (ds + es) ^ 2 = 4 * Dls - 3 * Xs ^ 2 := by
  subst eXs eDls
  ring

/-- The square of the zero-field splitting D − E between the levels Xs and Zs equals 4 Dls − 3 Ys². -/
theorem squared_x_z_splitting_from_y_level (ds es Dls Ys : ℝ) (hds : 0 < ds) (hes : 0 < es) (eDls : Dls = ds ^ 2 / 3 + es ^ 2)
    (eYs : Ys = ds / 3 + es) :
    (ds - es) ^ 2 = 4 * Dls - 3 * Ys ^ 2 := by
  subst eYs eDls
  ring

/-- The square of the zero-field splitting 2E between the levels Xs and Ys equals 4 Dls − 3 Zs². -/
theorem squared_x_y_splitting_from_z_level (ds es Dls Zs : ℝ) (hds : 0 < ds) (hes : 0 < es) (eDls : Dls = ds ^ 2 / 3 + es ^ 2)
    (eZs : Zs = (-2) * ds / 3) :
    (2 * es) ^ 2 = 4 * Dls - 3 * Zs ^ 2 := by
  subst eZs eDls
  ring

end ResonanceFieldsOfASpinTriplet
